import Mathlib

/-!
# Weibull slope of a gate oxide with exponentially distributed thinning

A gate oxide of area Ars and nominal thickness X0s is held at constant temperature and voltage Vs. A spot of effective thickness X breaks down at time t0s·exp(Gs·X/Vs), with constant time t0s and field Gs; the first breakdown ends the device's life. Defects are Poisson distributed, with mean number Ds per unit area and lam = Ars·Ds per device. Each thins the oxide by an independent, exponentially distributed amount with mean Ls.

Let tt be the time and u = ln(tt/t0s). Unthinned oxide lives until tᵢ = t0s·exp(Gs·X0s/Vs). For t0s ≤ tt < tᵢ, a defect has broken down if its thinning is at least d_c = X0s − (Vs/Gs)·u, and the cumulative hazard (minus the logarithm of the survival probability) is H = lam·exp(−d_c/Ls). The theorems take this expression as given. Write b = Vs/(Gs·Ls).
-/

open Real

namespace WeibullSlopeOfAGateOxide

/-- The exponent −d_c/Ls of the cumulative hazard splits into the constant −X0s/Ls and the term b·u, proportional to the logarithmic time. -/
theorem hazard_exponent_affine_in_log_time (Gs Vs Ls X0s u : ℝ) (hGs : 0 < Gs) (hVs : 0 < Vs) (hLs : 0 < Ls) (hX0s : 0 < X0s) :
    (-(X0s - Vs / Gs * u)) / Ls = (-X0s) / Ls + Vs / (Gs * Ls) * u := by
  ring

/-- For H = Ars·Ds·exp(−d_c/Ls), the slope of the Weibull plot, tt times the time derivative of ln H, equals Vs/(Gs·Ls). It is independent of time, area, defect density and nominal thickness. -/
theorem weibull_slope_eq_voltage_div_field_mul_thinning_length (tt t0s Gs Vs Ls Ars Ds X0s : ℝ) (htt : 0 < tt) (ht0s : 0 < t0s) (hGs : 0 < Gs)
    (hVs : 0 < Vs) (hLs : 0 < Ls) (hArs : 0 < Ars) (hDs : 0 < Ds) (hX0s : 0 < X0s) :
    tt * deriv (fun tt ↦ log (Ars * Ds * exp ((-(X0s - Vs / Gs * log (tt / t0s))) / Ls))) tt = Vs / (Gs * Ls) := by
  have hder : HasDerivAt (fun tt ↦ log (Ars * Ds * exp ((-(X0s - Vs / Gs * log (tt / t0s))) / Ls))) _ tt :=
    (((((((hasDerivAt_id' _).div_const t0s).log (by positivity)).const_mul (Vs / Gs)).const_sub X0s).fun_neg.div_const Ls).exp.const_mul (Ars * Ds)).log (by positivity)
  rw [hder.deriv]
  field_simp

/-- The slope b times u − Gs·X0s/Vs, which is ln(tt/tᵢ), equals the exponent −X0s/Ls + b·u of the cumulative hazard. -/
theorem hazard_exponent_in_terms_of_intrinsic_life (Gs Vs Ls X0s u : ℝ) (hGs : 0 < Gs) (hVs : 0 < Vs) (hLs : 0 < Ls) (hX0s : 0 < X0s) :
    Vs / (Gs * Ls) * (u - Gs * X0s / Vs) = (-X0s) / Ls + Vs / (Gs * Ls) * u := by
  field_simp
  ring

/-- The slope b times u − Gs·X0s/Vs + (ln lam)/b, which is ln(tt/η) for the Weibull scale η = tᵢ·lam^(−1/b), equals ln lam − X0s/Ls + b·u, the expression for ln H. -/
theorem log_hazard_in_terms_of_weibull_scale (Gs Vs Ls X0s lam u : ℝ) (hGs : 0 < Gs) (hVs : 0 < Vs) (hLs : 0 < Ls) (hX0s : 0 < X0s)
    (hlam : 0 < lam) :
    Vs / (Gs * Ls) * (u - Gs * X0s / Vs + Gs * Ls / Vs * log lam) = log lam - X0s / Ls + Vs / (Gs * Ls) * u := by
  field_simp
  ring

/-- The time derivative of ln H = ln lam − d_c/Ls equals b/tt. -/
theorem time_derivative_of_log_hazard_eq_slope_div_time (tt t0s Gs Vs Ls X0s lam : ℝ) (htt : 0 < tt) (ht0s : 0 < t0s) (hGs : 0 < Gs)
    (hVs : 0 < Vs) (hLs : 0 < Ls) (hX0s : 0 < X0s) (hlam : 0 < lam) :
    deriv (fun tt ↦ log lam - (X0s - Vs / Gs * log (tt / t0s)) / Ls) tt = Vs / (Gs * Ls) / tt := by
  have hder : HasDerivAt (fun tt ↦ log lam - (X0s - Vs / Gs * log (tt / t0s)) / Ls) _ tt :=
    ((((((hasDerivAt_id' _).div_const t0s).log (by positivity)).const_mul (Vs / Gs)).const_sub X0s).div_const Ls).const_sub (log lam)
  rw [hder.deriv]
  field_simp

end WeibullSlopeOfAGateOxide
